import Mathlib

/-!
# Steady state of a cyclic etch of indium gallium arsenide

InᵥGa₁₋ᵥAs, with bulk atomic fractions v/2 (In), (1 − v)/2 (Ga) and 1/2 (As), is etched in identical cycles. Its surface is modelled as one well-mixed layer with a fixed number of atoms per area. Each cycle removes the composition-independent fractions a1, a2, a3 of the layer's In, Ga and As atoms. The layer is then refilled from the bulk, without redeposition or other exchange.

Ss = v/(2·a1) + (1 − v)/(2·a2) + 1/(2·a3) sums each bulk fraction divided by its removal fraction. z1, z2, z3 are these three terms, each divided by Ss: the steady atomic fractions of In, Ga and As in the layer just before removal. The fraction of the layer removed per cycle is a1·z1 + a2·z2 + a3·z3. The number t is an amount by which indium's removal fraction is lowered.
-/

open Real

namespace SteadyStateOfACyclicEtch

/-- Starting from the layer composition z1, z2, z3, the indium left after removal plus the indium refilled from the bulk equals z1 again. -/
theorem indium_fraction_unchanged_by_cycle (v a1 a2 a3 Ss z1 z2 z3 : ℝ) (hv : 0 < v) (ha1 : 0 < a1) (ha2 : 0 < a2) (ha3 : 0 < a3)
    (hne : 2 * a1 * Ss ≠ 0) (hne1 : 2 * a2 * Ss ≠ 0) (hne2 : 2 * a3 * Ss ≠ 0)
    (eSs : Ss = v / (2 * a1) + (1 - v) / (2 * a2) + 1 / (2 * a3))
    (ez1 : z1 = v / (2 * a1 * Ss)) (ez2 : z2 = (1 - v) / (2 * a2 * Ss))
    (ez3 : z3 = 1 / (2 * a3 * Ss)) :
    (1 - a1) * z1 + v / 2 * (a1 * z1 + a2 * z2 + a3 * z3) = z1 := by
  subst ez3 ez2 ez1 eSs
  field_simp
  ring

/-- Starting from the layer composition z1, z2, z3, the gallium left after removal plus the gallium refilled from the bulk equals z2 again. -/
theorem gallium_fraction_unchanged_by_cycle (v a1 a2 a3 Ss z1 z2 z3 : ℝ) (hv : 0 < v) (ha1 : 0 < a1) (ha2 : 0 < a2) (ha3 : 0 < a3)
    (hne : 2 * a1 * Ss ≠ 0) (hne1 : 2 * a2 * Ss ≠ 0) (hne2 : 2 * a3 * Ss ≠ 0)
    (eSs : Ss = v / (2 * a1) + (1 - v) / (2 * a2) + 1 / (2 * a3))
    (ez1 : z1 = v / (2 * a1 * Ss)) (ez2 : z2 = (1 - v) / (2 * a2 * Ss))
    (ez3 : z3 = 1 / (2 * a3 * Ss)) :
    (1 - a2) * z2 + (1 - v) / 2 * (a1 * z1 + a2 * z2 + a3 * z3) = z2 := by
  subst ez3 ez2 ez1 eSs
  field_simp
  ring

/-- Starting from the layer composition z1, z2, z3, the arsenic left after removal plus the arsenic refilled from the bulk equals z3 again. -/
theorem arsenic_fraction_unchanged_by_cycle (v a1 a2 a3 Ss z1 z2 z3 : ℝ) (hv : 0 < v) (ha1 : 0 < a1) (ha2 : 0 < a2) (ha3 : 0 < a3)
    (hne : 2 * a1 * Ss ≠ 0) (hne1 : 2 * a2 * Ss ≠ 0) (hne2 : 2 * a3 * Ss ≠ 0)
    (eSs : Ss = v / (2 * a1) + (1 - v) / (2 * a2) + 1 / (2 * a3))
    (ez1 : z1 = v / (2 * a1 * Ss)) (ez2 : z2 = (1 - v) / (2 * a2 * Ss))
    (ez3 : z3 = 1 / (2 * a3 * Ss)) :
    (1 - a3) * z3 + 1 / 2 * (a1 * z1 + a2 * z2 + a3 * z3) = z3 := by
  subst ez3 ez2 ez1 eSs
  field_simp
  ring

/-- At the layer composition z1, z2, z3, the fraction of the layer removed in one cycle is 1/Ss, the harmonic mean of the removal fractions weighted by the bulk fractions. -/
theorem steady_removed_fraction_eq_harmonic_mean (v a1 a2 a3 Ss z1 z2 z3 : ℝ) (hv : 0 < v) (ha1 : 0 < a1) (ha2 : 0 < a2) (ha3 : 0 < a3)
    (hne : 2 * a1 * Ss ≠ 0) (hne1 : 2 * a2 * Ss ≠ 0) (hne2 : 2 * a3 * Ss ≠ 0) (hne3 : Ss ≠ 0)
    (eSs : Ss = v / (2 * a1) + (1 - v) / (2 * a2) + 1 / (2 * a3))
    (ez1 : z1 = v / (2 * a1 * Ss)) (ez2 : z2 = (1 - v) / (2 * a2 * Ss))
    (ez3 : z3 = 1 / (2 * a3 * Ss)) :
    a1 * z1 + a2 * z2 + a3 * z3 = 1 / Ss := by
  subst ez3 ez2 ez1 eSs
  field_simp
  ring

/-- Lowering indium's removal fraction by t and raising arsenic's by v·t leaves the arithmetic mean of the removal fractions, weighted by the bulk fractions, unchanged. -/
theorem compensated_shift_preserves_arithmetic_mean (v a1 a2 a3 t : ℝ) (hv : 0 < v) (ha1 : 0 < a1) (ha2 : 0 < a2) (ha3 : 0 < a3) :
    v / 2 * (a1 - t) + (1 - v) / 2 * a2 + (a3 + v * t) / 2 = v / 2 * a1 + (1 - v) / 2 * a2 + a3 / 2 := by
  ring

end SteadyStateOfACyclicEtch
